import Mathlib

/-!
# Cell averaging in a pattern-density flare map: two algebraic identities

Flare (scattered light) in lithography is computed by integrating a distance-dependent kernel against a layout function, which is 1 where the pattern is bright, 0 where it is dark, and may take values in between. A pattern-density map replaces the layout in a square grid cell by its mean over that cell, preserving the cell's bright area.

For a cell cut by a circle around the observation point, f is the fraction of the cell's area inside the circle, ra is the layout's mean density on that inside part, and rb is its mean density on the outside part. The cell mean is then f·ra + (1 − f)·rb.

For any averaged cell, rho is the cell mean and mm is the layout's value at a point of the cell, so mm − rho is layout minus map there. The theorems take all these variables to be positive.
-/

open Real

namespace CellAveragingInAPatternDensity

/-- For a cell cut by the circle, the bright area inside the circle according to the map minus that in the layout, in units of the cell area, is f times the difference between the cell mean and ra. This equals f(1 − f)(rb − ra). -/
theorem cut_cell_bright_area_miscount (f ra rb : ℝ) (hf : 0 < f) (hra : 0 < ra) (hrb : 0 < rb) :
    f * (f * ra + (1 - f) * rb - ra) = f * (1 - f) * (rb - ra) := by
  ring

/-- The deviation mm − rho of the layout from its cell mean equals the bright share mm weighted by 1 − rho, minus the dark share 1 − mm weighted by rho. -/
theorem layout_minus_cell_mean_decomposition (rho mm : ℝ) (hrho : 0 < rho) (hmm : 0 < mm) :
    mm * (1 - rho) - (1 - mm) * rho = mm - rho := by
  ring

end CellAveragingInAPatternDensity
